import Mathlib

/-!
# Mean-field spin response and low-frequency absorption of an electron gas

Electrons in a parabolic band repel each other through a contact energy density U n↑n↓. A field h lowers the energy of up electrons and raises that of down electrons by h; the response is M = n↑ − n↓. In the random-phase approximation each electron responds as a free particle to the field h + J·M, where J = U/2 and c is the free response M/h, taken real and positive.

For the absorption at zero temperature, q and w are the wavenumber and angular frequency of the field, m is the electron mass, kf the Fermi wavenumber and hb the reduced Planck constant. Energy conservation fixes k0, the component along the field's wavevector of an electron's wavevector before absorption. The frequency is taken low enough that w < (hb·kf/m)·q·(1 − q/(2kf)).
-/

open Real

namespace MeanFieldSpinResponseAndLow

/-- The susceptibility c/(1 − J·c) solves the mean-field equation M = c·(h + J·M) for a field h of unit strength, provided J·c ≠ 1. -/
theorem rpa_susceptibility_satisfies_mean_field_equation (c J : ℝ) (hc : 0 < c) (hJ : 0 < J) (hne : 1 - J * c ≠ 0) :
    c * (1 + J * c / (1 - J * c)) = c / (1 - J * c) := by
  grind

/-- The disc-area expression for the imaginary part of the free susceptibility, with area difference π·((k0 + q)² − k0²), equals π·N·w/(2·v·q). Here N = m·kf/(π²·hb²) is the density of states for both spins and v = hb·kf/m is the Fermi velocity. -/
theorem im_free_susceptibility_from_disc_areas (q kf m w hb k0 : ℝ) (hq : 0 < q) (hkf : 0 < kf) (hm : 0 < m) (hw : 0 < w) (hhb : 0 < hb)
    (ek0 : k0 = m * w / (hb * q) - q / 2) :
    2 * π / (2 * π) ^ 3 * m / (hb ^ 2 * q) * π * ((k0 + q) ^ 2 - k0 ^ 2) = π * (m * kf / (π ^ 2 * hb ^ 2)) * w / (2 * (hb * kf / m) * q) := by
  subst ek0
  field_simp
  ring

end MeanFieldSpinResponseAndLow
